import Mathlib

/-!
# Voltage loss and power curvature of a methanol fuel cell with crossover

In a methanol fuel cell, oxygen reduction at the cathode follows a Tafel law of first order in oxygen, and oxygen arrives by Fick diffusion through a gas layer. Methanol crossing the membrane is fully oxidised at the cathode.

y is the external current density, xx the current density equivalent to the methanol crossover (taken as independent of y), pp the limiting external current density, bb the Tafel slope per natural logarithm, and u the area resistance of the membrane and the linear anode response together.

The drop in cell voltage from open circuit, less the resistive part y·u, is bb·log((1 + y/xx)/(1 − y/pp)). The derivative of the cell voltage with respect to y is −bb/(y + xx) − bb/(pp − y) − u. The power density is y times the cell voltage.
-/

open Real

namespace VoltageLossAndPowerCurvatureOf

/-- The derivative of the resistance-corrected voltage drop with respect to the limiting external current density pp, at fixed y, xx and bb, is −bb·y/(pp·(pp − y)). -/
theorem deriv_voltage_drop_wrt_limiting_current (bb xx pp y : ℝ) (hbb : 0 < bb) (hxx : 0 < xx) (hpp : 0 < pp) (hy : 0 < y)
    (hne : 1 - y / pp ≠ 0) (hne1 : pp * (pp - y) ≠ 0) :
    deriv (fun pp ↦ bb * log ((1 + y / xx) / (1 - y / pp))) pp = (-bb) * y / (pp * (pp - y)) := by
  have hder : HasDerivAt (fun pp ↦ bb * log ((1 + y / xx) / (1 - y / pp))) _ pp :=
    (((hasDerivAt_const _ (1 + y / xx)).fun_div (((hasDerivAt_const _ y).fun_div (hasDerivAt_id' _) (by positivity)).const_sub 1) hne).log (by positivity)).const_mul bb
  rw [hder.deriv]
  field_simp
  ring

/-- The derivative of the resistance-corrected voltage drop with respect to the external current density y is bb/(xx + y) + bb/(pp − y). -/
theorem deriv_voltage_drop_wrt_external_current (bb xx pp y : ℝ) (hbb : 0 < bb) (hxx : 0 < xx) (hpp : 0 < pp) (hy : 0 < y)
    (hne : 1 - y / pp ≠ 0) (hne1 : pp - y ≠ 0) :
    deriv (fun y ↦ bb * log ((1 + y / xx) / (1 - y / pp))) y = bb / (xx + y) + bb / (pp - y) := by
  have hder : HasDerivAt (fun y ↦ bb * log ((1 + y / xx) / (1 - y / pp))) _ y :=
    (((((hasDerivAt_id' _).div_const xx).const_add 1).fun_div (((hasDerivAt_id' _).div_const pp).const_sub 1) hne).log (by positivity)).const_mul bb
  rw [hder.deriv]
  field_simp
  ring

/-- Twice the slope of the cell voltage plus y times the derivative of that slope, which is the product-rule form of the second derivative of the power density, equals −2·bb/(y + xx) + bb·y/(y + xx)² − 2·bb/(pp − y) − bb·y/(pp − y)² − 2·u. -/
theorem power_density_second_derivative_from_voltage_slope (bb xx pp y u : ℝ) (hbb : 0 < bb) (hxx : 0 < xx) (hpp : 0 < pp) (hy : 0 < y) (hu : 0 < u)
    (hne : pp - y ≠ 0) (hne1 : (pp - y) ^ 2 ≠ 0) :
    2 * ((-bb) / (y + xx) - bb / (pp - y) - u) + y * deriv (fun y ↦ (-bb) / (y + xx) - bb / (pp - y) - u) y = (-2) * bb / (y + xx) + bb * y / (y + xx) ^ 2 - 2 * bb / (pp - y) - bb * y / (pp - y) ^ 2 - 2 * u := by
  have hder : HasDerivAt (fun y ↦ (-bb) / (y + xx) - bb / (pp - y) - u) _ y :=
    (((hasDerivAt_const _ (-bb)).fun_div ((hasDerivAt_id' _).add_const xx) (by positivity)).fun_sub ((hasDerivAt_const _ bb).fun_div ((hasDerivAt_id' _).const_sub pp) hne)).sub_const u
  rw [hder.deriv]
  ring

end VoltageLossAndPowerCurvatureOf
